import Mathlib

/-!
# Completing the square in two-electron Gaussian integrals

A two-electron integral over Cartesian Gaussians, with a kernel depending only on the interelectronic distance, contains one pair of Gaussians per electron. By the Gaussian product theorem, each pair's exponentials combine into one Gaussian. Its exponent is the sum of the pair's exponents: p > 0 for electron 1 and q > 0 for electron 2. Px and Qx are the x components of the respective product centres, and x1 and x2 are the electrons' x coordinates. Ax is the x component of the centre of the first Gaussian of electron 1, and t is the x component of the auxiliary vector in the generating function, whose factor exp(t(x1 − Ax)) generates the powers of x1 − Ax. The theorems are algebraic identities for the exponents along one axis, used in deriving the Obara–Saika recurrences.
-/

open Real

namespace CompletingTheSquareInTwoElectron

/-- Along one axis, the sum p(x1 − Px)² + q(x2 − Qx)² separates into a square in the weighted mean coordinate (p·x1 + q·x2)/(p + q) and a square in the relative coordinate x1 − x2. The first has coefficient p + q and centre (p·Px + q·Qx)/(p + q), and the second has coefficient pq/(p + q) and centre Px − Qx. -/
theorem gaussian_exponent_separates_into_mean_and_relative_coordinates (p q x1 x2 Px Qx : ℝ) (hp : 0 < p) (hq : 0 < q) :
    p * (x1 - Px) ^ 2 + q * (x2 - Qx) ^ 2 = (p + q) * ((p * x1 + q * x2) / (p + q) - (p * Px + q * Qx) / (p + q)) ^ 2 + p * q / (p + q) * (x1 - x2 - (Px - Qx)) ^ 2 := by
  field_simp
  ring

/-- Along one axis, adding the linear term t(x1 − Ax) to the Gaussian exponent −p(x1 − Px)² shifts its centre from Px to Px + t/(2p) and adds t(Px − Ax) + t²/(4p), which does not depend on x1. -/
theorem generating_term_shifts_gaussian_centre (p x1 Px Ax t : ℝ) (hp : 0 < p) :
    t * (x1 - Ax) - p * (x1 - Px) ^ 2 = t * (Px - Ax) + t ^ 2 / (4 * p) - p * (x1 - Px - t / (2 * p)) ^ 2 := by
  field_simp
  ring

end CompletingTheSquareInTwoElectron
